import Mathlib

/-!
# Metallic indium on InP in a methane-starved CH₄/H₂/Ar plasma

InP is etched in a CH₄/H₂/Ar plasma. In this model, each phosphorus atom lost frees one indium atom; indium not removed becomes metal. Ions (flux gion) each sputter yp phosphorus and at most yi indium atoms. Of the hydrogen atom flux gh, a fraction eh leaves in PH₃. Of the methyl flux bs·xs, where xs is the methane feed fraction, at most a fraction em leaves in In(CH₃)₃. The phosphorus loss flux from exposed InP is thus gp = eh·gh/3 + yp·gion, and the indium removal capacity is gi = yi·gion + em·bs·xs/3. The critical methane fraction is x_c = (eh·gh + 3(yp − yi)·gion)/(em·bs).

In the last theorem, metal of atomic density ns forms flat islands of fixed height Ls, with wafer-averaged thickness h(t) at time t. They stop phosphorus loss on the covered fraction h/Ls, leaving gi unchanged. All parameters are positive.
-/

open Real

namespace MetallicIndiumOnInpInA

/-- The phosphorus loss flux minus the indium removal capacity equals (em·bs/3)·(x_c − xs), where x_c is the critical methane fraction. -/
theorem excess_flux_proportional_to_methane_deficit (xs eh gh yp yi gion em bs : ℝ) (hxs : 0 < xs) (heh : 0 < eh) (hgh : 0 < gh)
    (hyp : 0 < yp) (hyi : 0 < yi) (hgion : 0 < gion) (hem : 0 < em) (hbs : 0 < bs) :
    eh * gh / 3 + yp * gion - (yi * gion + em * bs * xs / 3) = em * bs / 3 * ((eh * gh + 3 * (yp - yi) * gion) / (em * bs) - xs) := by
  field_simp
  ring

/-- The derivative of the critical methane fraction x_c with respect to the ion flux gion is 3(yp − yi)/(em·bs). -/
theorem deriv_critical_methane_fraction_wrt_ion_flux (eh gh yp yi gion em bs : ℝ) (heh : 0 < eh) (hgh : 0 < gh) (hyp : 0 < yp) (hyi : 0 < yi)
    (hgion : 0 < gion) (hem : 0 < em) (hbs : 0 < bs) :
    deriv (fun gion ↦ (eh * gh + 3 * (yp - yi) * gion) / (em * bs)) gion = 3 * (yp - yi) / (em * bs) := by
  have hder : HasDerivAt (fun gion ↦ (eh * gh + 3 * (yp - yi) * gion) / (em * bs)) _ gion :=
    (((hasDerivAt_id' _).const_mul (3 * (yp - yi))).const_add (eh * gh)).div_const (em * bs)
  rw [hder.deriv]
  ring

/-- For constant gp and gi and for t > 0, the function h(t) = Ls·(1 − gi/gp)·(1 − exp(−gp·t/(ns·Ls))) satisfies the indium balance for shielding islands, ns·dh/dt = (1 − h/Ls)·gp − gi. -/
theorem exponential_thickness_satisfies_shielded_indium_balance (t gp gi ns Ls : ℝ) (ht : 0 < t) (hgp : 0 < gp) (hgi : 0 < gi) (hns : 0 < ns)
    (hLs : 0 < Ls) :
    ns * deriv (fun t ↦ Ls * (1 - gi / gp) * (1 - exp ((-gp) * t / (ns * Ls)))) t = (1 - (1 - gi / gp) * (1 - exp ((-gp) * t / (ns * Ls)))) * gp - gi := by
  have hder : HasDerivAt (fun t ↦ Ls * (1 - gi / gp) * (1 - exp ((-gp) * t / (ns * Ls)))) _ t :=
    ((((hasDerivAt_id' _).const_mul (-gp)).div_const (ns * Ls)).exp.const_sub 1).const_mul (Ls * (1 - gi / gp))
  rw [hder.deriv]
  field_simp
  ring

end MetallicIndiumOnInpInA
